import Mathlib

/-!
# Two-fluid superconductor: temperature dependence of the surface resistance and field slope in a film

A two-fluid superconductor responds locally and linearly to a field of angular frequency w. Here mu is the vacuum permeability, ta the normal fluid's momentum relaxation time, l0 the zero-temperature London penetration depth, and th the reduced temperature T/Tc. At low frequency, with small normal current, the surface resistance of a half-space is Rs = ½·mu²·w²·λ³·σ₁, where λ is the penetration depth and σ₁ the real part of the conductivity. The Gorter–Casimir model with temperature-independent l0 and ta gives λ = l0/√(1 − th⁴) and σ₁ = th⁴·ta/(mu·l0²).

In a film of thickness dd, with zero magnetic field on the back face, the field at depth z divided by its front-face value is sinh(kap·(dd − z))/sinh(kap·dd). The decay constant kap, complex in general, is taken real here, as it is when the normal current is neglected (kap = 1/λ).
-/

open Real

namespace TwoFluidSuperconductorTemperatureDependenceOf

/-- For 0 < th < 1, inserting the Gorter–Casimir expressions for λ and σ₁ into ½·mu²·w²·λ³·σ₁ gives ½·mu·w²·l0·ta·th⁴/(1 − th⁴)^(3/2). -/
theorem surface_resistance_with_gorter_casimir_substitution (w ta mu l0 th : ℝ) (hw : 0 < w) (hta : 0 < ta) (hmu : 0 < mu) (hl0 : 0 < l0)
    (hth : 0 < th) (hne : √(1 - th ^ 4) ≠ 0) (hne1 : 2 * (√(1 - th ^ 4)) ^ 3 ≠ 0) :
    mu ^ 2 * w ^ 2 * (l0 / √(1 - th ^ 4)) ^ 3 * (ta / (mu * l0 ^ 2)) * th ^ 4 / 2 = mu * w ^ 2 * l0 * ta * th ^ 4 / (2 * (√(1 - th ^ 4)) ^ 3) := by
  field_simp

/-- For real positive kap and dd, minus the derivative with respect to z of the normalised magnetic field profile in the film, taken at the front face z = 0, equals kap·coth(kap·dd). -/
theorem film_field_slope_at_front_face (kap dd : ℝ) (hkap : 0 < kap) (hdd : 0 < dd) :
    -deriv (fun z ↦ sinh (kap * (dd - z)) / sinh (kap * dd)) 0 = kap * cosh (kap * dd) / sinh (kap * dd) := by
  have hder : HasDerivAt (fun z ↦ sinh (kap * (dd - z)) / sinh (kap * dd)) _ 0 :=
    (((hasDerivAt_id' _).const_sub dd).const_mul kap).sinh.div_const (sinh (kap * dd))
  rw [hder.deriv]
  ring

end TwoFluidSuperconductorTemperatureDependenceOf
